import Mathlib

/-!
# Energy levels of two electrons in two equivalent NDDO orbitals

Two electrons occupy two equivalent orthonormal orbitals, one per atom, with neglect of diatomic differential overlap (NDDO). Here hs is the diagonal one-electron matrix element, bs the resonance integral, and gs and ys the one-centre and two-centre electron repulsions. Define Eb = 2hs+(gs+ys)/2, the exchange integral Ks = (gs−ys)/2, and Ws = √(4bs²+Ks²).

The full configuration interaction levels are taken as given: ENs = Eb−Ws (lower singlet N), ETs = 2hs+ys (triplet T), EVs = 2hs+gs (ionic singlet V) and EZs = Eb+Ws (upper singlet Z).

In the dissociation model, each singly charged core attracts an electron on the other atom with energy −ys, so hs = Uc−ys, where Uc is the energy of one electron on an isolated core. A total energy is a level plus the core–core repulsion ys+fs, whose short-range part is fs.
-/

open Real

namespace EnergyLevelsOfTwoElectronsIn

/-- For positive gs, ys, Uc and fs, the level of the singlet N with hs = Uc − ys, plus the core–core repulsion ys + fs, equals 2Uc + fs + Ks − Ws. -/
theorem total_energy_of_lower_singlet (gs ys Uc fs bs Ks Ws : ℝ) (hgs : 0 < gs) (hys : 0 < ys) (hUc : 0 < Uc) (hfs : 0 < fs)
    (eKs : Ks = (gs - ys) / 2) (eWs : Ws = √(4 * bs ^ 2 + Ks ^ 2)) :
    2 * (Uc - ys) + (gs + ys) / 2 - √(4 * bs ^ 2 + ((gs - ys) / 2) ^ 2) + ys + fs = 2 * Uc + fs + Ks - Ws := by
  subst eWs eKs
  ring

/-- For positive ys, Uc and fs, the level of the triplet T with hs = Uc − ys, plus the core–core repulsion ys + fs, equals 2Uc + fs: the terms in ys cancel. -/
theorem total_energy_of_triplet (ys Uc fs : ℝ) (hys : 0 < ys) (hUc : 0 < Uc) (hfs : 0 < fs) :
    2 * (Uc - ys) + ys + ys + fs = 2 * Uc + fs := by
  ring

/-- For positive gs, ys, Uc and fs, the level of the ionic singlet V with hs = Uc − ys, plus the core–core repulsion ys + fs, equals 2Uc + fs + gs − ys. -/
theorem total_energy_of_ionic_singlet (gs ys Uc fs : ℝ) (hgs : 0 < gs) (hys : 0 < ys) (hUc : 0 < Uc) (hfs : 0 < fs) :
    2 * (Uc - ys) + gs + ys + fs = 2 * Uc + fs + gs - ys := by
  ring

end EnergyLevelsOfTwoElectronsIn
